import Mathlib

/-!
# Charge sharing and clamp-transistor dynamics in bit-line sensing

An n-channel clamp transistor joins a bit line of constant capacitance cb to a floating sense node of constant capacitance cs. During evaluation the clamp turns off when the bit line reaches the voltage vc. The sense node starts at vp, and the bit line starts at dv below vc.

The transistor obeys the square law with constant k. Its overdrive u is the gate-source voltage minus the threshold. In saturation, x0 is the initial overdrive and xs the overdrive after time s, while the clamp charges the bit line.

In the triode range, w is vc minus the sense-node voltage, so the drain-source voltage is u − w. There s counts from entry into this range, where w = 0 and u = u1. Further, r = cs/cb, E1 = exp(k·u1·s/cs), wt is w at time s, and charge conservation gives u = u1 − r·w.
-/

open Real

namespace ChargeSharingAndClampTransistorDynamics

/-- The sense-node voltage after the charge transfer that equalises the two nodes, vp − cb/(cb + cs)·(vp − vc + dv), equals vc minus the fraction cb/(cb + cs) of the amount by which dv exceeds cs·(vp − vc)/cb. -/
theorem equalized_voltage_eq_clamp_voltage_sub_excess_drop (cb cs dv vp vc : ℝ) (hcb : 0 < cb) (hcs : 0 < cs) (hdv : 0 < dv) (hvp : 0 < vp)
    (hvc : 0 < vc) :
    vp - cb / (cb + cs) * (vp - vc + dv) = vc - cb / (cb + cs) * (dv - cs * (vp - vc) / cb) := by
  field_simp
  ring

/-- The overdrive x0/(1 + k·x0·s/(2·cb)) satisfies the bit-line equation in saturation: cb times its time derivative equals minus the saturation current k·xs²/2. -/
theorem saturation_overdrive_satisfies_bit_line_equation (cb k s x0 xs : ℝ) (hcb : 0 < cb) (hk : 0 < k) (hs : 0 < s) (hx0 : 0 < x0)
    (exs : xs = x0 / (1 + k * x0 * s / (2 * cb))) :
    cb * deriv (fun s ↦ x0 / (1 + k * x0 * s / (2 * cb))) s = (-k) * xs ^ 2 / 2 := by
  subst exs
  have hder : HasDerivAt (fun s ↦ x0 / (1 + k * x0 * s / (2 * cb))) _ s :=
    (hasDerivAt_const _ x0).fun_div ((((hasDerivAt_id' _).const_mul (k * x0)).div_const (2 * cb)).const_add 1) (by positivity)
  rw [hder.deriv]
  field_simp
  ring

/-- The square-law triode current at overdrive u and drain-source voltage u − w equals k·(u² − w²)/2. -/
theorem triode_current_eq_difference_of_squares (k u w : ℝ) (hk : 0 < k) (hu : 0 < u) (hw : 0 < w) :
    k * (u * (u - w) - (u - w) ^ 2 / 2) = k * (u ^ 2 - w ^ 2) / 2 := by
  ring

/-- The function w(s) = u1·(E1 − 1)/(1 − r + (1 + r)·E1) satisfies the sense-node equation in the triode range: cs times its time derivative equals the clamp current k·(u² − w²)/2 with u = u1 − r·w. -/
theorem triode_solution_satisfies_sense_node_equation (cb cs k s u1 r E1 wt : ℝ) (hcb : 0 < cb) (hcs : 0 < cs) (hk : 0 < k) (hs : 0 < s)
    (hu1 : 0 < u1) (hne : 1 - r + (1 + r) * E1 ≠ 0)
    (hne1 : 1 - cs / cb + (1 + cs / cb) * exp (k * u1 * s / cs) ≠ 0) (er : r = cs / cb)
    (eE1 : E1 = exp (k * u1 * s / cs)) (ewt : wt = u1 * (E1 - 1) / (1 - r + (1 + r) * E1)) :
    cs * deriv (fun s ↦ u1 * (exp (k * u1 * s / cs) - 1) / (1 - cs / cb + (1 + cs / cb) * exp (k * u1 * s / cs))) s = k * ((u1 - r * wt) ^ 2 - wt ^ 2) / 2 := by
  subst ewt eE1 er
  have hder : HasDerivAt (fun s ↦ u1 * (exp (k * u1 * s / cs) - 1) / (1 - cs / cb + (1 + cs / cb) * exp (k * u1 * s / cs))) _ s :=
    (((((hasDerivAt_id' _).const_mul (k * u1)).div_const cs).exp.sub_const 1).const_mul u1).fun_div (((((hasDerivAt_id' _).const_mul (k * u1)).div_const cs).exp.const_mul (1 + cs / cb)).const_add (1 - cs / cb)) hne1
  rw [hder.deriv]
  grind

end ChargeSharingAndClampTransistorDynamics
